import Mathlib

/-!
# Trichlorosilane disproportionation equilibrium in a nonideal liquid

Pure SiHCl₃ reacts to equilibrium in one liquid phase at fixed temperature and pressure: 2 SiHCl₃ ⇌ SiH₂Cl₂ + SiCl₄ (species 1, 2, 3). At conversion x the mole fractions are x₁ = 1−x, x₂ = x₃ = x/2; ws denotes x(1−x). The equilibrium constant is ks = QΓ, with Q = x₂x₃/x₁², Γ = γ₂γ₃/γ₁² and activity coefficients γᵢ. Xid is the ideal conversion (Γ = 1). The amounts n1, n2, n3 sum to ntot. The molar excess Gibbs energy over RT is modelled as gex = a12·x₁x₂ + a13·x₁x₃ + a23·x₂x₃, with constant coefficients; gpath is its value at conversion x. Then ln γᵢ = ∂(ntot·gex)/∂nᵢ and ln Γ = bs + c2s·x₂ + c3s·x₃, where bs = a12+a13, c2s = a23−3·a12−a13 and c3s = a23−a12−3·a13. Finally, cs = a23−2·bs, and aa is the common value when a12 = a13.
-/

open Real

namespace TrichlorosilaneDisproportionationEquilibriumInANonideal

/-- At the conversion Xid = 2√ks/(1 + 2√ks), the mole-fraction quotient Q equals the equilibrium constant ks. -/
theorem ideal_conversion_satisfies_mass_action (ks Xid : ℝ) (hks : 0 < ks) (hne : (1 - Xid) ^ 2 ≠ 0)
    (eXid : Xid = 2 * √ks / (1 + 2 * √ks)) :
    (Xid / 2) ^ 2 / (1 - Xid) ^ 2 = ks := by
  subst eXid
  field_simp
  rw [Real.sq_sqrt (by positivity)]
  ring

/-- The derivative of ntot·gex with respect to n1, which is ln γ₁ of SiHCl₃, equals a12·x₂ + a13·x₃ − gex. -/
theorem log_activity_coefficient_trichlorosilane (n1 n2 n3 a12 a13 a23 ntot gex : ℝ) (hn1 : 0 < n1) (hn2 : 0 < n2) (hn3 : 0 < n3)
    (entot : ntot = n1 + n2 + n3)
    (egex : gex = (a12 * n1 * n2 + a13 * n1 * n3 + a23 * n2 * n3) / ntot ^ 2) :
    deriv (fun n1 ↦ (n1 + n2 + n3) * ((a12 * n1 * n2 + a13 * n1 * n3 + a23 * n2 * n3) / (n1 + n2 + n3) ^ 2)) n1 = (a12 * n2 + a13 * n3) / ntot - gex := by
  subst egex entot
  have hder : HasDerivAt (fun n1 ↦ (n1 + n2 + n3) * ((a12 * n1 * n2 + a13 * n1 * n3 + a23 * n2 * n3) / (n1 + n2 + n3) ^ 2)) _ n1 :=
    (((hasDerivAt_id' _).add_const n2).add_const n3).fun_mul ((((((hasDerivAt_id' _).const_mul a12).mul_const n2).fun_add (((hasDerivAt_id' _).const_mul a13).mul_const n3)).add_const (a23 * n2 * n3)).fun_div ((((hasDerivAt_id' _).add_const n2).add_const n3).fun_pow 2) (by positivity))
  rw [hder.deriv]
  field_simp
  ring

/-- The derivative of ntot·gex with respect to n2, which is ln γ₂ of SiH₂Cl₂, equals a12·x₁ + a23·x₃ − gex. -/
theorem log_activity_coefficient_dichlorosilane (n1 n2 n3 a12 a13 a23 ntot gex : ℝ) (hn1 : 0 < n1) (hn2 : 0 < n2) (hn3 : 0 < n3)
    (entot : ntot = n1 + n2 + n3)
    (egex : gex = (a12 * n1 * n2 + a13 * n1 * n3 + a23 * n2 * n3) / ntot ^ 2) :
    deriv (fun n2 ↦ (n1 + n2 + n3) * ((a12 * n1 * n2 + a13 * n1 * n3 + a23 * n2 * n3) / (n1 + n2 + n3) ^ 2)) n2 = (a12 * n1 + a23 * n3) / ntot - gex := by
  subst egex entot
  have hder : HasDerivAt (fun n2 ↦ (n1 + n2 + n3) * ((a12 * n1 * n2 + a13 * n1 * n3 + a23 * n2 * n3) / (n1 + n2 + n3) ^ 2)) _ n2 :=
    (((hasDerivAt_id' _).const_add n1).add_const n3).fun_mul (((((hasDerivAt_id' _).const_mul (a12 * n1)).add_const (a13 * n1 * n3)).fun_add (((hasDerivAt_id' _).const_mul a23).mul_const n3)).fun_div ((((hasDerivAt_id' _).const_add n1).add_const n3).fun_pow 2) (by positivity))
  rw [hder.deriv]
  field_simp
  ring

/-- The derivative of ntot·gex with respect to n3, which is ln γ₃ of SiCl₄, equals a13·x₁ + a23·x₂ − gex. -/
theorem log_activity_coefficient_silicon_tetrachloride (n1 n2 n3 a12 a13 a23 ntot gex : ℝ) (hn1 : 0 < n1) (hn2 : 0 < n2) (hn3 : 0 < n3)
    (entot : ntot = n1 + n2 + n3)
    (egex : gex = (a12 * n1 * n2 + a13 * n1 * n3 + a23 * n2 * n3) / ntot ^ 2) :
    deriv (fun n3 ↦ (n1 + n2 + n3) * ((a12 * n1 * n2 + a13 * n1 * n3 + a23 * n2 * n3) / (n1 + n2 + n3) ^ 2)) n3 = (a13 * n1 + a23 * n2) / ntot - gex := by
  subst egex entot
  have hder : HasDerivAt (fun n3 ↦ (n1 + n2 + n3) * ((a12 * n1 * n2 + a13 * n1 * n3 + a23 * n2 * n3) / (n1 + n2 + n3) ^ 2)) _ n3 :=
    ((hasDerivAt_id' _).const_add (n1 + n2)).fun_mul (((((hasDerivAt_id' _).const_mul (a13 * n1)).const_add (a12 * n1 * n2)).fun_add ((hasDerivAt_id' _).const_mul (a23 * n2))).fun_div (((hasDerivAt_id' _).const_add (n1 + n2)).fun_pow 2) (by positivity))
  rw [hder.deriv]
  field_simp
  ring

/-- At n2 = n3 = 0, the derivative of ntot·gex with respect to n3 equals a13. This is ln γ₃ of SiCl₄ at infinite dilution in SiHCl₃. -/
theorem log_activity_coefficient_silicon_tetrachloride_at_infinite_dilution (n1 a12 a13 a23 : ℝ) (hn1 : 0 < n1) (hne : (n1 + 0 + 0) ^ 2 ≠ 0) :
    deriv (fun n3 ↦ (n1 + 0 + n3) * ((a12 * n1 * 0 + a13 * n1 * n3 + a23 * 0 * n3) / (n1 + 0 + n3) ^ 2)) 0 = a13 := by
  have hder : HasDerivAt (fun n3 ↦ (n1 + 0 + n3) * ((a12 * n1 * 0 + a13 * n1 * n3 + a23 * 0 * n3) / (n1 + 0 + n3) ^ 2)) _ 0 :=
    ((hasDerivAt_id' _).const_add (n1 + 0)).fun_mul (((((hasDerivAt_id' _).const_mul (a13 * n1)).const_add (a12 * n1 * 0)).fun_add ((hasDerivAt_id' _).const_mul (a23 * 0))).fun_div (((hasDerivAt_id' _).const_add (n1 + 0)).fun_pow 2) (by positivity))
  rw [hder.deriv]
  field_simp
  ring

/-- For x₂ = x₃ = x/2, the expression bs + c2s·x₂ + c3s·x₃ for ln Γ reduces to bs + cs·x. -/
theorem log_activity_coefficient_quotient_along_reaction_path (a12 a13 a23 x bs c2s c3s cs : ℝ) (hx : 0 < x) (ebs : bs = a12 + a13)
    (ec2s : c2s = a23 - 3 * a12 - a13) (ec3s : c3s = a23 - a12 - 3 * a13)
    (ecs : cs = a23 - 2 * bs) :
    bs + c2s * x / 2 + c3s * x / 2 = bs + cs * x := by
  subst ecs ec3s ec2s ebs
  ring

/-- For three positive numbers, one third of the square of their sum, minus the sum of their pairwise products, equals one sixth of the sum of their squared pairwise differences. -/
theorem third_of_squared_sum_minus_pair_products (n1 n2 n3 ntot : ℝ) (hn1 : 0 < n1) (hn2 : 0 < n2) (hn3 : 0 < n3)
    (entot : ntot = n1 + n2 + n3) :
    ntot ^ 2 / 3 - (n1 * n2 + n1 * n3 + n2 * n3) = ((n1 - n2) ^ 2 + (n1 - n3) ^ 2 + (n2 - n3) ^ 2) / 6 := by
  subst entot
  ring

/-- Along the reaction path, the derivative of ln Q = 2 ln[x/(2(1 − x))] with respect to the conversion x is 2/ws. -/
theorem derivative_of_log_mole_fraction_quotient (x ws : ℝ) (hx : 0 < x) (hne : 2 * (1 - x) ≠ 0) (hne1 : ws ≠ 0) (ews : ws = x * (1 - x)) :
    deriv (fun x ↦ 2 * log (x / (2 * (1 - x)))) x = 2 / ws := by
  subst ews
  have hder : HasDerivAt (fun x ↦ 2 * log (x / (2 * (1 - x)))) _ x :=
    (((hasDerivAt_id' _).fun_div (((hasDerivAt_id' _).const_sub 1).const_mul 2) hne).log (by positivity)).const_mul 2
  rw [hder.deriv]
  field_simp
  ring

/-- At conversion x, the molar excess Gibbs energy over RT equals bs·x(1 − x)/2 + a23·x²/4. -/
theorem excess_gibbs_energy_along_reaction_path (a12 a13 a23 x bs gpath : ℝ) (hx : 0 < x) (ebs : bs = a12 + a13)
    (egpath : gpath = a12 * (1 - x) * x / 2 + a13 * (1 - x) * x / 2 + a23 * (x / 2) ^ 2) :
    gpath = bs * x * (1 - x) / 2 + a23 * x ^ 2 / 4 := by
  subst egpath ebs
  ring

/-- For a12 = a13 = aa and a23 = 4·aa, the expression bs + c2s·x₂ + c3s·x₃ for ln Γ equals 2·aa, whatever the positive amounts of the three species. -/
theorem log_activity_coefficient_quotient_constant_in_special_case (n1 n2 n3 aa : ℝ) (hn1 : 0 < n1) (hn2 : 0 < n2) (hn3 : 0 < n3) :
    aa + aa + (4 * aa - 3 * aa - aa) * n2 / (n1 + n2 + n3) + (4 * aa - aa - 3 * aa) * n3 / (n1 + n2 + n3) = 2 * aa := by
  ring

/-- The coefficient coupling SiHCl₃ and SiH₂Cl₂ follows from a13 and the slopes c2s and c3s of ln Γ as a12 = a13 − (c2s − c3s)/2. -/
theorem a12_from_a13_and_composition_slopes (a12 a13 a23 c2s c3s : ℝ) (ec2s : c2s = a23 - 3 * a12 - a13)
    (ec3s : c3s = a23 - a12 - 3 * a13) :
    a13 - (c2s - c3s) / 2 = a12 := by
  subst ec3s ec2s
  ring

/-- The coefficient coupling the two products follows from a12, a13 and the slope c3s of ln Γ as a23 = c3s + a12 + 3·a13. -/
theorem a23_from_a12_a13_and_composition_slope (a12 a13 a23 c3s : ℝ) (ec3s : c3s = a23 - a12 - 3 * a13) :
    c3s + a12 + 3 * a13 = a23 := by
  subst ec3s
  ring

end TrichlorosilaneDisproportionationEquilibriumInANonideal
